import Mathlib

/-!
# Lifting of a surface reconstruction by an adsorbate: coverages and transition pressure

A platinum (110) surface has an unreconstructed (1×1) phase, 1, and a reconstructed (1×2) phase, 2. CO adsorbs on both from an ideal gas at pressure p. Each site holds at most one molecule, molecules on different sites do not interact, and the free energy of domain boundaries is omitted.

n1 and n2 are the numbers of sites of the two phases per area A of one (1×1) cell. k1 and k2 are their Langmuir adsorption constants, so that the ratio of occupied to empty sites is k1·p on phase 1 and k2·p on phase 2.

For equal site numbers, n1 = n2 = ν, pf is the pressure at which the two phases are in equilibrium, and s = exp(D/(ν·k_B·T)). Here D is the free energy cost of lifting the clean reconstruction per area A, k_B the Boltzmann constant and T the temperature.
-/

open Real

namespace LiftingOfASurfaceReconstructionBy

/-- The derivative of n1·log(1 + k1·p) − n2·log(1 + k2·p) with respect to p, multiplied by p, equals the Langmuir coverage of the unreconstructed phase minus that of the reconstructed phase. -/
theorem pressure_derivative_eq_coverage_difference (p k1 k2 n1 n2 : ℝ) (hp : 0 < p) (hk1 : 0 < k1) (hk2 : 0 < k2) (hn1 : 0 < n1)
    (hn2 : 0 < n2) :
    p * deriv (fun p ↦ n1 * log (1 + k1 * p) - n2 * log (1 + k2 * p)) p = n1 * k1 * p / (1 + k1 * p) - n2 * k2 * p / (1 + k2 * p) := by
  have hder : HasDerivAt (fun p ↦ n1 * log (1 + k1 * p) - n2 * log (1 + k2 * p)) _ p :=
    (((((hasDerivAt_id' _).const_mul k1).const_add 1).log (by positivity)).const_mul n1).fun_sub (((((hasDerivAt_id' _).const_mul k2).const_add 1).log (by positivity)).const_mul n2)
  rw [hder.deriv]
  ring

/-- The pressure pf = (s − 1)/(k1 − s·k2) satisfies the equilibrium condition of the two phases for equal site numbers, (1 + k1·pf)/(1 + k2·pf) = s. -/
theorem transition_pressure_satisfies_equilibrium_condition (k1 k2 s pf : ℝ) (hk1 : 0 < k1) (hk2 : 0 < k2) (hs : 0 < s) (hne : k1 - s * k2 ≠ 0)
    (hne1 : 1 + k2 * pf ≠ 0) (epf : pf = (s - 1) / (k1 - s * k2)) :
    (1 + k1 * pf) / (1 + k2 * pf) = s := by
  subst epf
  grind

/-- At the transition pressure pf, the fraction of occupied sites on the reconstructed phase is (s − 1)/(k1/k2 − 1). -/
theorem reconstructed_phase_occupation_at_transition (k1 k2 s pf : ℝ) (hk1 : 0 < k1) (hk2 : 0 < k2) (hs : 0 < s) (hne : k1 - s * k2 ≠ 0)
    (hne1 : 1 + k2 * pf ≠ 0) (hne2 : k1 / k2 - 1 ≠ 0) (epf : pf = (s - 1) / (k1 - s * k2)) :
    k2 * pf / (1 + k2 * pf) = (s - 1) / (k1 / k2 - 1) := by
  subst epf
  grind

end LiftingOfASurfaceReconstructionBy
